import Mathlib

/-!
# Germanium exchange between a SiGe alloy and its native oxide

A relaxed Si₁₋ₓGeₓ alloy and its native oxide exchange atoms by Ge + SiO₂ ⇌ GeO₂ + Si. The alloy is an ideal solution and a reservoir with fixed germanium fraction x. The oxide is a uniform ideal mixture that neither gains nor loses oxygen; y is the germanium fraction of its cations. The activities of Ge, Si, GeO₂ and SiO₂ are thus x, 1 − x, y and 1 − y.

Kq = exp(−ΔG°/RT) is the equilibrium constant, with standard reaction Gibbs energy ΔG°, gas constant R and temperature T. kr is the rate constant of the reverse reaction, the reduction of GeO₂ by silicon; by detailed balance, the forward rate constant is Kq·kr. Mass-action kinetics is assumed: dy/dt = Kq·kr·x·(1 − y) − kr·(1 − x)·y, with time t. The comments write y_eq for the oxide's equilibrium germanium fraction, Kq·x/(1 − x + Kq·x).
-/

open Real

namespace GermaniumExchangeBetweenASigeAlloy

/-- At y = y_eq, the reaction quotient y·(1 − x)/((1 − y)·x) equals the equilibrium constant Kq, provided the denominators are nonzero. -/
theorem equilibrium_fraction_satisfies_mass_action (x Kq : ℝ) (hx : 0 < x) (hKq : 0 < Kq) (hne : (1 - Kq * x / (1 - x + Kq * x)) * x ≠ 0)
    (hne1 : 1 - x + Kq * x ≠ 0) :
    Kq * x / (1 - x + Kq * x) * (1 - x) / ((1 - Kq * x / (1 - x + Kq * x)) * x) = Kq := by
  grind

/-- At fixed alloy composition x, the derivative of y_eq with respect to Kq is x·(1 − x)/(1 − x + Kq·x)², provided the denominator is nonzero. -/
theorem deriv_equilibrium_fraction_wrt_equilibrium_constant (x Kq : ℝ) (hx : 0 < x) (hKq : 0 < Kq) (hne : 1 - x + Kq * x ≠ 0)
    (hne1 : (1 - x + Kq * x) ^ 2 ≠ 0) :
    deriv (fun Kq ↦ Kq * x / (1 - x + Kq * x)) Kq = x * (1 - x) / (1 - x + Kq * x) ^ 2 := by
  have hder : HasDerivAt (fun Kq ↦ Kq * x / (1 - x + Kq * x)) _ Kq :=
    ((hasDerivAt_id' _).mul_const x).fun_div (((hasDerivAt_id' _).mul_const x).const_add (1 - x)) hne
  rw [hder.deriv]
  ring

/-- The forward rate minus the reverse rate equals −(y − y_eq) times kr·(1 − x + Kq·x), the inverse relaxation time, provided 1 − x + Kq·x is nonzero. -/
theorem net_exchange_rate_in_relaxation_form (x y Kq kr : ℝ) (hx : 0 < x) (hy : 0 < y) (hKq : 0 < Kq) (hkr : 0 < kr)
    (hne : 1 - x + Kq * x ≠ 0) :
    Kq * kr * x * (1 - y) - kr * (1 - x) * y = (-(y - Kq * x / (1 - x + Kq * x))) * kr * (1 - x + Kq * x) := by
  field_simp
  ring

end GermaniumExchangeBetweenASigeAlloy
